import Mathlib

/-!
# Thermal escape exponent of a magnetic free layer under spin-transfer torque

A uniaxial single-domain magnetic layer under damping-like spin torque has collinear easy axis, polarisation and field. For |jj|<1, its thermal escape exponent Φ = Dl(1−jj)² comes from the Freidlin–Wentzell quasipotential V = sin²(th)/2 − jj(1−cos(th)). Here th is the tilt angle, u = cos(th), Dl the anisotropy barrier over k_BT, ii the current over the zero-field critical current, hh the field over the anisotropy field, jj = ii−hh, and dj its change. Vp = dV/dth, Vu is V at u, and bth the polar drift. The factor sc scales one parameter; ii varies inversely with damping and area, Dl as area/temperature. With an in-plane hard axis of relative strength kk, the linearised, weakly damped layer has V = cs·(reduced energy). For general planar motion, (g1,g2) is the quasipotential gradient, lm·(−g2,g1) the drift perpendicular to it, and (v1,v2) a path velocity unless stated otherwise.
-/

open Real

namespace ThermalEscapeExponentOfAMagnetic

/-- In one dimension, with g1 the momentum p and v1 here the drift b, the Legendre transform p·ẋ − (ẋ − b)²/4 at the velocity ẋ = b + 2p equals the Hamiltonian p² + b·p. -/
theorem legendre_transform_of_action_integrand (g1 v1 : ℝ) :
    g1 * (v1 + 2 * g1) - (2 * g1) ^ 2 / 4 = g1 ^ 2 + v1 * g1 := by
  ring

/-- For a planar drift b = −g + l with g = (g1, g2) and l = lm·(−g2, g1), the action integrand |v − b|²/4 at the velocity v = (v1, v2) equals |v − g − l|²/4 + v·g. -/
theorem action_integrand_completed_square (g1 g2 v1 v2 lm : ℝ) :
    ((v1 + g1 + lm * g2) ^ 2 + (v2 + g2 - lm * g1) ^ 2) / 4 = ((v1 - g1 + lm * g2) ^ 2 + (v2 - g2 - lm * g1) ^ 2) / 4 + v1 * g1 + v2 * g2 := by
  ring

/-- For positive tilt and current, the slope Vp of the quasipotential and the polar drift bth = −sin(th)·(cos(th) − ii + hh) satisfy the Hamilton–Jacobi equation Vp² + bth·Vp = 0. -/
theorem quasipotential_satisfies_hamilton_jacobi (th ii hh Vp bth : ℝ) (hth : 0 < th) (hii : 0 < ii)
    (eVp : Vp = deriv (fun th ↦ (sin th) ^ 2 / 2 - (ii - hh) * (1 - cos th)) th)
    (ebth : bth = (-sin th) * (cos th - ii + hh)) :
    Vp ^ 2 + bth * Vp = 0 := by
  subst ebth eVp
  have hder : HasDerivAt (fun th ↦ (sin th) ^ 2 / 2 - (ii - hh) * (1 - cos th)) _ th :=
    (((hasDerivAt_id' _).sin.fun_pow 2).div_const 2).fun_sub (((hasDerivAt_id' _).cos.const_sub 1).const_mul (ii - hh))
  rw [hder.deriv]
  ring

/-- For positive tilt and current, the polar action integrand (Vp − bth)²/4 of a path that climbs with polar velocity Vp equals Vp². -/
theorem uphill_action_integrand_eq_slope_squared (th ii hh Vp bth : ℝ) (hth : 0 < th) (hii : 0 < ii)
    (eVp : Vp = deriv (fun th ↦ (sin th) ^ 2 / 2 - (ii - hh) * (1 - cos th)) th)
    (ebth : bth = (-sin th) * (cos th - ii + hh)) :
    (Vp - bth) ^ 2 / 4 = Vp ^ 2 := by
  subst ebth eVp
  have hder : HasDerivAt (fun th ↦ (sin th) ^ 2 / 2 - (ii - hh) * (1 - cos th)) _ th :=
    (((hasDerivAt_id' _).sin.fun_pow 2).div_const 2).fun_sub (((hasDerivAt_id' _).cos.const_sub 1).const_mul (ii - hh))
  rw [hder.deriv]
  ring

/-- For jj > 0, the quasipotential evaluated at the ridge cos(th) = jj equals (1 − jj)²/2. -/
theorem quasipotential_at_ridge (jj : ℝ) (hjj : 0 < jj) :
    (1 - jj ^ 2) / 2 - jj * (1 - jj) = (1 - jj) ^ 2 / 2 := by
  ring

/-- For positive u and jj, the quasipotential equals its ridge value (1 − jj)²/2 minus (u − jj)²/2. -/
theorem quasipotential_is_parabola_about_ridge (u jj Vu : ℝ) (hu : 0 < u) (hjj : 0 < jj) (eVu : Vu = (1 - u ^ 2) / 2 - jj * (1 - u)) :
    Vu = (1 - jj) ^ 2 / 2 - (u - jj) ^ 2 / 2 := by
  subst eVu
  ring

/-- For jj > 0, the derivative of the escape exponent Dl(1 − jj)² with respect to the net drive jj is −2·Dl·(1 − jj). -/
theorem exponent_derivative_in_net_drive (Dl jj : ℝ) (hDl : 0 < Dl) (hjj : 0 < jj) :
    deriv (fun jj ↦ Dl * (1 - jj) ^ 2) jj = (-2) * Dl * (1 - jj) := by
  have hder : HasDerivAt (fun jj ↦ Dl * (1 - jj) ^ 2) _ jj :=
    (((hasDerivAt_id' _).const_sub 1).fun_pow 2).const_mul Dl
  rw [hder.deriv]
  ring

/-- At zero field and fixed positive current, scaling the damping by sc gives the exponent Dl(1 − ii/sc)². Its derivative with respect to sc at sc = 1 is 2·Dl·(1 − ii)·ii. -/
theorem exponent_response_to_damping (Dl ii : ℝ) (hDl : 0 < Dl) (hii : 0 < ii) :
    deriv (fun sc ↦ Dl * (1 - ii / sc) ^ 2) 1 = 2 * Dl * (1 - ii) * ii := by
  have hder : HasDerivAt (fun sc ↦ Dl * (1 - ii / sc) ^ 2) _ 1 :=
    ((((hasDerivAt_const _ ii).fun_div (hasDerivAt_id' _) (by positivity)).const_sub 1).fun_pow 2).const_mul Dl
  rw [hder.deriv]
  ring

/-- At zero field and fixed positive current, scaling the area by sc gives the exponent Dl·sc·(1 − ii/sc)². Its derivative with respect to sc at sc = 1 is Dl(1 − ii²). -/
theorem exponent_response_to_area_at_fixed_current (Dl ii : ℝ) (hDl : 0 < Dl) (hii : 0 < ii) :
    deriv (fun sc ↦ Dl * sc * (1 - ii / sc) ^ 2) 1 = Dl * (1 - ii ^ 2) := by
  have hder : HasDerivAt (fun sc ↦ Dl * sc * (1 - ii / sc) ^ 2) _ 1 :=
    ((hasDerivAt_id' _).const_mul Dl).fun_mul ((((hasDerivAt_const _ ii).fun_div (hasDerivAt_id' _) (by positivity)).const_sub 1).fun_pow 2)
  rw [hder.deriv]
  ring

/-- At zero field and fixed positive current, scaling the temperature by sc gives the exponent Dl(1 − ii)²/sc. Its derivative with respect to sc at sc = 1 is −Dl(1 − ii)², the negative of the unscaled exponent. -/
theorem exponent_response_to_temperature (Dl ii : ℝ) (hDl : 0 < Dl) (hii : 0 < ii) :
    deriv (fun sc ↦ Dl * (1 - ii) ^ 2 / sc) 1 = (-Dl) * (1 - ii) ^ 2 := by
  have hder : HasDerivAt (fun sc ↦ Dl * (1 - ii) ^ 2 / sc) _ 1 :=
    (hasDerivAt_const _ (Dl * (1 - ii) ^ 2)).fun_div (hasDerivAt_id' _) (by positivity)
  rw [hder.deriv]
  ring

/-- When the net drive goes from jj > 0 to jj + dj, the change of the escape exponent exceeds the first-order value −2·Dl·(1 − jj)·dj by exactly Dl·dj². -/
theorem finite_exponent_change_exceeds_first_order (Dl jj dj : ℝ) (hDl : 0 < Dl) (hjj : 0 < jj) :
    Dl * (1 - jj - dj) ^ 2 - Dl * (1 - jj) ^ 2 + 2 * Dl * (1 - jj) * dj = Dl * dj ^ 2 := by
  ring

/-- At zero field, with kk > 0, ii > 0 and ii ≠ 1, take the quasipotential coefficient cs = 1 − 2·ii/(2 + kk). Its relative change from the value 1 − ii without a hard axis is ii·kk/[(2 + kk)(1 − ii)]. -/
theorem hard_axis_relative_change_of_quasipotential_coefficient (kk ii cs : ℝ) (hkk : 0 < kk) (hii : 0 < ii) (hne : 1 - ii ≠ 0)
    (hne1 : (2 + kk) * (1 - ii) ≠ 0) (ecs : cs = 1 - 2 * ii / (2 + kk)) :
    cs / (1 - ii) - 1 = ii * kk / ((2 + kk) * (1 - ii)) := by
  subst ecs
  field_simp
  ring

end ThermalEscapeExponentOfAMagnetic
